import Mathlib

/-!
# Current responsivity of a Schottky detector and its depletion layer

A Schottky junction with small-signal conductance Gj and parallel capacitance Cc lies in series with resistance Rr. Its voltage is a fixed bias plus one tone u of peak amplitude V and angular frequency om. The conduction current is modelled as the bias current plus Gj·(u + u²/(2·ph)), where ph = nkT/q (ideality factor n, thermal voltage kT/q). Taken as given are the resulting rectified current Gj·V²/(4·ph) and the power absorbed at om, Gj·V²·D/2, with D = 1 + Rr·Gj + om²·Cc²·Rr/Gj.

The variable ps is the built-in potential minus the forward junction voltage. Assume full depletion without edge field, permittivity εε₀, uniform doping N and anode area A. The positive constant kq has two meanings: εε₀/(qN) in the depletion width √(2·kq·ps), and εε₀qNA²/2 in the junction capacitance √(kq/ps).
-/

open Real

namespace CurrentResponsivityOfASchottkyDetector

/-- In the quadratic model, the rectified junction current Gj·V²/(4·ph) divided by the absorbed power Gj·V²·D/2 equals 1/(2·ph·D) for every amplitude V > 0. -/
theorem rectified_current_per_absorbed_power (V Gj Cc Rr om ph : ℝ) (hV : 0 < V) (hGj : 0 < Gj) (hCc : 0 < Cc) (hRr : 0 < Rr)
    (hom : 0 < om) (hph : 0 < ph) :
    Gj * V ^ 2 / (4 * ph) / (Gj * V ^ 2 / 2 * (1 + Rr * Gj + om ^ 2 * Cc ^ 2 * Rr / Gj)) = 1 / (2 * ph) / (1 + Rr * Gj + om ^ 2 * Cc ^ 2 * Rr / Gj) := by
  field_simp
  ring

/-- The derivative of the depletion width √(2·kq·ps) with respect to the potential drop ps > 0 equals kq divided by the width. -/
theorem depletion_width_deriv_wrt_potential_drop (ps kq : ℝ) (hps : 0 < ps) (hkq : 0 < kq) :
    deriv (fun ps ↦ √(2 * kq * ps)) ps = kq / √(2 * kq * ps) := by
  have hder : HasDerivAt (fun ps ↦ √(2 * kq * ps)) _ ps :=
    ((hasDerivAt_id' _).const_mul (2 * kq)).sqrt (by positivity)
  rw [hder.deriv]
  ring

/-- The derivative of the junction capacitance √(kq/ps) with respect to the potential drop ps > 0 equals minus the capacitance divided by 2·ps. -/
theorem junction_capacitance_deriv_wrt_potential_drop (ps kq : ℝ) (hps : 0 < ps) (hkq : 0 < kq) :
    deriv (fun ps ↦ √(kq / ps)) ps = (-√(kq / ps)) / (2 * ps) := by
  have hder : HasDerivAt (fun ps ↦ √(kq / ps)) _ ps :=
    ((hasDerivAt_const _ kq).fun_div (hasDerivAt_id' _) (by positivity)).sqrt (by positivity)
  rw [hder.deriv]
  grind

end CurrentResponsivityOfASchottkyDetector
